import Mathlib

/-!
# Kohn–Sham linear response of a model beryllium atom: three identities

A closed-shell model beryllium atom responds to a weak uniform field (Hartree atomic units, real orbitals). At a given point, p0 and p1 are the values of the doubly occupied 2s and the empty 2p_z Kohn–Sham orbital. Up to a phase, the perturbed orbital is ψ = p0 + eta·(xr + i·yi)·p1, where eta scales the perturbation and xr + i·yi is the mixing amplitude.

The 2s→2p transition has Kohn–Sham frequency o1 and oscillator strength g1; nu is the driving frequency and lam its square. In the independent-electron density response, the product of this transition's densities at two points carries the factor 2[1/(nu − o1) − 1/(nu + o1)], the 2 counting spins. Uncoupled from other transitions, it contributes g1/(W₁₁ − lam) to the polarisability, W₁₁ being its diagonal Casida matrix element. A frequency-dependent kernel is modelled by W₁₁ = Ac + Bc/(lam − Cc), with positive constants Ac, Bc, Cc.
-/

open Real

namespace KohnShamLinearResponseOfA

/-- The derivative of the pair density 2|ψ|² with respect to eta at eta = 0 is 4·xr·p0·p1. It involves only the real part of the mixing amplitude. -/
theorem first_order_density_change_of_orbital_pair (xr yi p0 p1 : ℝ) :
    deriv (fun eta ↦ 2 * ((p0 + eta * xr * p1) ^ 2 + (eta * yi * p1) ^ 2)) 0 = 4 * xr * p0 * p1 := by
  have hder : HasDerivAt (fun eta ↦ 2 * ((p0 + eta * xr * p1) ^ 2 + (eta * yi * p1) ^ 2)) _ 0 :=
    ((((((hasDerivAt_id' _).mul_const xr).mul_const p1).const_add p0).fun_pow 2).fun_add ((((hasDerivAt_id' _).mul_const yi).mul_const p1).fun_pow 2)).const_mul 2
  rw [hder.deriv]
  ring

/-- For positive frequencies with nu ≠ o1, the excitation and de-excitation terms of one transition in the Kohn–Sham response, counted for both spins, combine to −4·o1/(o1² − nu²). -/
theorem excitation_and_deexcitation_terms_combine (o1 nu : ℝ) (ho1 : 0 < o1) (hnu : 0 < nu) (hne : nu - o1 ≠ 0)
    (hne1 : o1 ^ 2 - nu ^ 2 ≠ 0) :
    2 * (1 / (nu - o1) - 1 / (nu + o1)) = (-4) * o1 / (o1 ^ 2 - nu ^ 2) := by
  field_simp
  ring

/-- With W₁₁ = Ac + Bc/(lam − Cc), the contribution g1/(W₁₁ − lam) to the polarisability equals g1·(Cc − lam) divided by the quadratic (Ac − lam)(Cc − lam) − Bc, wherever the denominators are nonzero. -/
theorem frequency_dependent_kernel_gives_quadratic_denominator (lam g1 Ac Bc Cc : ℝ) (hlam : 0 < lam) (hg1 : 0 < g1) (hAc : 0 < Ac) (hBc : 0 < Bc)
    (hCc : 0 < Cc) (hne : Ac + Bc / (lam - Cc) - lam ≠ 0) (hne1 : lam - Cc ≠ 0)
    (hne2 : (Ac - lam) * (Cc - lam) - Bc ≠ 0) :
    g1 / (Ac + Bc / (lam - Cc) - lam) = g1 * (Cc - lam) / ((Ac - lam) * (Cc - lam) - Bc) := by
  grind

end KohnShamLinearResponseOfA
